import Mathlib

/-!
# Wurtzite against rock salt for charged hard spheres: slopes of the energy difference and of the radius-ratio border

Ions are hard spheres with charges ±ze at zero pressure; ideal wurtzite and rock salt each contract until spheres touch. Their Madelung constants are m4 and m6, respectively, and kk = z²e²/(4πε₀). The anion radius is w. The cation radius is u, except in the theorem at fixed radius sum, where u is that sum. All are positive.

Let ρ be the cation-to-anion radius ratio and Δ = E(wurtzite) − E(rock salt) per formula unit. On the open branch, √2−1 ≤ ρ ≤ 1, cations touch anions in both structures and Δ = kk·(m6−m4)/(u+w). On the jammed branch, √(3/2)−1 ≤ ρ ≤ √2−1, the rock salt anions touch and Δ = kk·(m6/(√2·w) − m4/(u+w)). Lowering the wurtzite energy by a constant x puts the equal-energy border ρ* on this branch at 1+ρ* = m4/(m6/√2 − x·w/kk). The theorems differentiate these expressions, taken as given.
-/

open Real

namespace WurtziteAgainstRockSaltForCharged

/-- On the open branch, the derivative of Δ with respect to the cation radius u, at fixed anion radius, is −Δ/(u+w). -/
theorem open_branch_slope_in_cation_radius (u w m4 m6 kk : ℝ) (hu : 0 < u) (hw : 0 < w) (hm4 : 0 < m4) (hm6 : 0 < m6) (hkk : 0 < kk) :
    deriv (fun u ↦ kk * (m6 - m4) / (u + w)) u = (-(kk * (m6 - m4) / (u + w))) / (u + w) := by
  have hder : HasDerivAt (fun u ↦ kk * (m6 - m4) / (u + w)) _ u :=
    (hasDerivAt_const _ (kk * (m6 - m4))).fun_div ((hasDerivAt_id' _).add_const w) (by positivity)
  rw [hder.deriv]
  field_simp
  ring

/-- On the jammed branch, the derivative of Δ with respect to the cation radius u, at fixed anion radius, is kk·m4/(u+w)². -/
theorem jammed_branch_slope_in_cation_radius (u w m4 m6 kk : ℝ) (hu : 0 < u) (hw : 0 < w) (hm4 : 0 < m4) (hm6 : 0 < m6) (hkk : 0 < kk) :
    deriv (fun u ↦ kk * (m6 / (√2 * w) - m4 / (u + w))) u = kk * m4 / (u + w) ^ 2 := by
  have hder : HasDerivAt (fun u ↦ kk * (m6 / (√2 * w) - m4 / (u + w))) _ u :=
    (((hasDerivAt_const _ m4).fun_div ((hasDerivAt_id' _).add_const w) (by positivity)).const_sub (m6 / (√2 * w))).const_mul kk
  rw [hder.deriv]
  ring

/-- On the open branch, the derivative of Δ with respect to the anion radius w, at fixed cation radius, is −Δ/(u+w). -/
theorem open_branch_slope_in_anion_radius (u w m4 m6 kk : ℝ) (hu : 0 < u) (hw : 0 < w) (hm4 : 0 < m4) (hm6 : 0 < m6) (hkk : 0 < kk) :
    deriv (fun w ↦ kk * (m6 - m4) / (u + w)) w = (-(kk * (m6 - m4) / (u + w))) / (u + w) := by
  have hder : HasDerivAt (fun w ↦ kk * (m6 - m4) / (u + w)) _ w :=
    (hasDerivAt_const _ (kk * (m6 - m4))).fun_div ((hasDerivAt_id' _).const_add u) (by positivity)
  rw [hder.deriv]
  field_simp
  ring

/-- On the jammed branch, the derivative of Δ with respect to the anion radius w, at fixed cation radius, is −(kk/w²)·(m6/√2 − m4/(1+ρ)²), where ρ = u/w. -/
theorem jammed_branch_slope_in_anion_radius (u w m4 m6 kk : ℝ) (hu : 0 < u) (hw : 0 < w) (hm4 : 0 < m4) (hm6 : 0 < m6) (hkk : 0 < kk) :
    deriv (fun w ↦ kk * (m6 / (√2 * w) - m4 / (u + w))) w = (-kk) / w ^ 2 * (m6 / √2 - m4 / (1 + u / w) ^ 2) := by
  have hder : HasDerivAt (fun w ↦ kk * (m6 / (√2 * w) - m4 / (u + w))) _ w :=
    (((hasDerivAt_const _ m6).fun_div ((hasDerivAt_id' _).const_mul (√2)) (by positivity)).fun_sub ((hasDerivAt_const _ m4).fun_div ((hasDerivAt_id' _).const_add u) (by positivity))).const_mul kk
  rw [hder.deriv]
  field_simp
  ring

/-- Here u is the sum of the two radii and is held fixed. On the jammed branch, the derivative of Δ with respect to the anion radius w is then −kk·m6/(√2·w²). -/
theorem jammed_branch_slope_in_anion_radius_at_fixed_radius_sum (u w m4 m6 kk : ℝ) (hu : 0 < u) (hw : 0 < w) (hm4 : 0 < m4) (hm6 : 0 < m6) (hkk : 0 < kk) :
    deriv (fun w ↦ kk * (m6 / (√2 * w) - m4 / u)) w = (-kk) * m6 / (√2 * w ^ 2) := by
  have hder : HasDerivAt (fun w ↦ kk * (m6 / (√2 * w) - m4 / u)) _ w :=
    (((hasDerivAt_const _ m6).fun_div ((hasDerivAt_id' _).const_mul (√2)) (by positivity)).sub_const (m4 / u)).const_mul kk
  rw [hder.deriv]
  field_simp
  ring

/-- At x = 0, the derivative of 1+ρ* with respect to the extra binding energy x of wurtzite is w·(√2·m4/m6)²/(kk·m4). Here √2·m4/m6 is the value of 1+ρ* without extra binding. -/
theorem border_initial_slope_in_extra_wurtzite_binding (w m4 m6 kk : ℝ) (hw : 0 < w) (hm4 : 0 < m4) (hm6 : 0 < m6) (hkk : 0 < kk)
    (hne : m6 / √2 - 0 * w / kk ≠ 0) :
    deriv (fun x ↦ m4 / (m6 / √2 - x * w / kk)) 0 = w * (√2 * m4 / m6) ^ 2 / (kk * m4) := by
  have hder : HasDerivAt (fun x ↦ m4 / (m6 / √2 - x * w / kk)) _ 0 :=
    (hasDerivAt_const _ m4).fun_div ((((hasDerivAt_id' _).mul_const w).div_const kk).const_sub (m6 / √2)) (by positivity)
  rw [hder.deriv]
  field_simp
  ring

end WurtziteAgainstRockSaltForCharged
